import Mathlib

/-!
# Damping dependence of a Levenberg-Marquardt step in a two-parameter X-ray reflectivity fit

The tungsten thickness and interface width of a model W/Si multilayer are fitted to X-ray reflectivities. With residuals r, model Jacobian J of full column rank and steepest-descent vector g = Jᵀr, the Levenberg-Marquardt step δ solves (JᵀJ + wI)δ = g, where w > 0 is the damping and I the identity matrix.

p1 and p2 are the positive eigenvalues of JᵀJ, the squared singular values of J. ga and gb are the components of g along the corresponding orthonormal eigenvectors; they are assumed nonzero, with the eigenvectors oriented to make them positive. M1s, M2s and M3s are the sums ga²/(p1 + w)ᵏ + gb²/(p2 + w)ᵏ for k = 1, 2, 3. It is taken as given that M1s = g·δ, M2s = ‖δ‖², and the angle θ between δ and g obeys d(ln cos θ)/dw = (M1s·M3s − M2s²)/(M1s·M2s).
-/

open Real

namespace DampingDependenceOfALevenbergMarquardt

/-- The derivative of the squared step length ga²/(p1 + w)² + gb²/(p2 + w)² with respect to the damping w equals −2·M3s. -/
theorem deriv_squared_step_length_wrt_damping (w p1 p2 ga gb M3s : ℝ) (hw : 0 < w) (hp1 : 0 < p1) (hp2 : 0 < p2) (hga : 0 < ga)
    (hgb : 0 < gb) (eM3s : M3s = ga ^ 2 / (p1 + w) ^ 3 + gb ^ 2 / (p2 + w) ^ 3) :
    deriv (fun w ↦ ga ^ 2 / (p1 + w) ^ 2 + gb ^ 2 / (p2 + w) ^ 2) w = (-2) * M3s := by
  subst eM3s
  have hder : HasDerivAt (fun w ↦ ga ^ 2 / (p1 + w) ^ 2 + gb ^ 2 / (p2 + w) ^ 2) _ w :=
    ((hasDerivAt_const _ (ga ^ 2)).fun_div (((hasDerivAt_id' _).const_add p1).fun_pow 2) (by positivity)).fun_add ((hasDerivAt_const _ (gb ^ 2)).fun_div (((hasDerivAt_id' _).const_add p2).fun_pow 2) (by positivity))
  rw [hder.deriv]
  field_simp
  ring

/-- The combination M1s·M3s − M2s², the numerator of d(ln cos θ)/dw, equals ga²·gb²·(p1 − p2)²/((p1 + w)³(p2 + w)³). -/
theorem step_angle_derivative_numerator_closed_form (w p1 p2 ga gb M1s M2s M3s : ℝ) (hw : 0 < w) (hp1 : 0 < p1) (hp2 : 0 < p2) (hga : 0 < ga)
    (hgb : 0 < gb) (eM1s : M1s = ga ^ 2 / (p1 + w) + gb ^ 2 / (p2 + w))
    (eM2s : M2s = ga ^ 2 / (p1 + w) ^ 2 + gb ^ 2 / (p2 + w) ^ 2)
    (eM3s : M3s = ga ^ 2 / (p1 + w) ^ 3 + gb ^ 2 / (p2 + w) ^ 3) :
    M1s * M3s - M2s ^ 2 = ga ^ 2 * gb ^ 2 * (p1 - p2) ^ 2 / ((p1 + w) ^ 3 * (p2 + w) ^ 3) := by
  subst eM3s eM2s eM1s
  field_simp
  ring

end DampingDependenceOfALevenbergMarquardt
